import Mathlib

/-!
# Temperature rise of a catalytic bead burning fuel at the diffusion limit

A spherical catalytic bead of radius A, heated at constant power, burns a dilute fuel such as ammonia at the diffusion limit in still, ideal gas with enough oxygen. Heat leaves by steady conduction through the gas alone. The gas conductivity ks and the product of gas molar density and diffusivity are taken as uniform. With qs the heat released per mole of fuel, Ds the far-field fuel diffusivity and cs the far-field fuel concentration, the fuel raises the bead temperature by ΔT = qs·Ds·cs/ks. The variable r is the distance from the bead centre, and eps is a relative increase in conductivity.

In the theorem on the pressure ps, temperature and fuel mole fraction are fixed and ks is independent of pressure. There Ds and cs denote the values at unit pressure, so the diffusivity is Ds/ps and the concentration is cs·ps.
-/

open Real

namespace TemperatureRiseOfACatalyticBead

/-- For the added temperature profile ΔT·A/r and the fuel profile cs·(1 − A/r), the heat conducted outward through a sphere of radius r equals qs times the molar fuel flow diffusing inward through it. -/
theorem conducted_heat_eq_heat_of_combustion_mul_fuel_flow (r A ks qs Ds cs : ℝ) (hr : 0 < r) (hA : 0 < A) (hks : 0 < ks) (hqs : 0 < qs)
    (hDs : 0 < Ds) (hcs : 0 < cs) :
    (-4) * π * r ^ 2 * ks * deriv (fun r ↦ qs * Ds * cs / ks * A / r) r = qs * 4 * π * r ^ 2 * Ds * deriv (fun r ↦ cs * (1 - A / r)) r := by
  have hder1 : HasDerivAt (fun r ↦ qs * Ds * cs / ks * A / r) _ r :=
    (hasDerivAt_const _ (qs * Ds * cs / ks * A)).fun_div (hasDerivAt_id' _) (by positivity)
  have hder2 : HasDerivAt (fun r ↦ cs * (1 - A / r)) _ r :=
    (((hasDerivAt_const _ A).fun_div (hasDerivAt_id' _) (by positivity)).const_sub 1).const_mul cs
  rw [hder1.deriv, hder2.deriv]
  field_simp
  ring

/-- With diffusivity Ds/ps and fuel concentration cs·ps, the derivative of the temperature rise with respect to the pressure ps is zero. -/
theorem temperature_rise_pressure_derivative_zero_at_fixed_mole_fraction (ks qs Ds cs ps : ℝ) (hks : 0 < ks) (hqs : 0 < qs) (hDs : 0 < Ds) (hcs : 0 < cs)
    (hps : 0 < ps) :
    deriv (fun ps ↦ qs * (Ds / ps) * (cs * ps) / ks) ps = 0 := by
  have hder : HasDerivAt (fun ps ↦ qs * (Ds / ps) * (cs * ps) / ks) _ ps :=
    ((((hasDerivAt_const _ Ds).fun_div (hasDerivAt_id' _) (by positivity)).const_mul qs).fun_mul ((hasDerivAt_id' _).const_mul cs)).div_const ks
  rw [hder.deriv]
  field_simp
  ring

/-- At fixed qs, Ds and cs, the logarithmic sensitivity of the temperature rise to the gas conductivity, ks·d(ln ΔT)/d(ks), equals −1. -/
theorem temperature_rise_log_sensitivity_to_conductivity_eq_neg_one (ks qs Ds cs : ℝ) (hks : 0 < ks) (hqs : 0 < qs) (hDs : 0 < Ds) (hcs : 0 < cs) :
    ks * deriv (fun ks ↦ log (qs * Ds * cs / ks)) ks = -1 := by
  have hder : HasDerivAt (fun ks ↦ log (qs * Ds * cs / ks)) _ ks :=
    ((hasDerivAt_const _ (qs * Ds * cs)).fun_div (hasDerivAt_id' _) (by positivity)).log (by positivity)
  rw [hder.deriv]
  field_simp
  ring

/-- For a relative conductivity increase eps > 0, the relative fall of the temperature rise, written as 1 − 1/(1 + eps), equals eps/(1 + eps). -/
theorem relative_fall_for_conductivity_increase (eps : ℝ) (heps : 0 < eps) :
    1 - 1 / (1 + eps) = eps / (1 + eps) := by
  field_simp
  ring

end TemperatureRiseOfACatalyticBead
